import Mathlib

/-!
# Step error of a two-pole amplifier: initial value and slopes

A linear amplifier whose closed loop has two poles and no zero receives a step from rest. Here z > 0 is the damping ratio and t is time multiplied by the natural angular frequency. The relative error x is the final output minus the present output, divided by the full step. It obeys x″ + 2z·x′ + x = 0, x(0) = 1, x′(0) = 0, with primes denoting d/dt.

For z < 1, expressed by the hypothesis √(1 − z²) ≠ 0, put w = √(1 − z²). Then x = exp(−z·t)·(cos(w·t) + z·sin(w·t)/w), and Hh = exp(−z·t)·sin(w·t)/w is the loop's impulse response. At critical damping, x = (1 + t)·exp(−t).

The variable y is the angle with z = cos y. The auxiliary function g(y) = π(1 − cos y) + sin y − 2y serves to bound differences between jumps in settling time.
-/

open Real

namespace StepErrorOfATwoPole

/-- For a damping ratio 0 < z < 1, the expression for the relative error equals 1 at t = 0. -/
theorem underdamped_error_starts_at_one (z : ℝ) (hz : 0 < z) (hne : √(1 - z ^ 2) ≠ 0) :
    exp ((-z) * 0) * (cos (√(1 - z ^ 2) * 0) + z * sin (√(1 - z ^ 2) * 0) / √(1 - z ^ 2)) = 1 := by
  norm_num

/-- For 0 < z < 1 and t > 0, the derivative of the relative error with respect to t is −Hh, the negative of the impulse response exp(−z·t)·sin(w·t)/w. -/
theorem underdamped_error_slope_eq_neg_impulse_response (t z w Hh : ℝ) (ht : 0 < t) (hz : 0 < z) (hne : w ≠ 0) (hne1 : √(1 - z ^ 2) ≠ 0)
    (ew : w = √(1 - z ^ 2)) (eHh : Hh = exp ((-z) * t) * sin (w * t) / w) :
    deriv (fun t ↦ exp ((-z) * t) * (cos (√(1 - z ^ 2) * t) + z * sin (√(1 - z ^ 2) * t) / √(1 - z ^ 2))) t = -Hh := by
  subst eHh ew
  have hder : HasDerivAt (fun t ↦ exp ((-z) * t) * (cos (√(1 - z ^ 2) * t) + z * sin (√(1 - z ^ 2) * t) / √(1 - z ^ 2))) _ t :=
    ((hasDerivAt_id' _).const_mul (-z)).exp.fun_mul (((hasDerivAt_id' _).const_mul (√(1 - z ^ 2))).cos.fun_add ((((hasDerivAt_id' _).const_mul (√(1 - z ^ 2))).sin.const_mul z).div_const (√(1 - z ^ 2))))
  rw [hder.deriv]
  grind

/-- For t > 0, the critically damped error (1 + t)·exp(−t) has the derivative −t·exp(−t) with respect to t. -/
theorem critically_damped_error_slope (t : ℝ) (ht : 0 < t) :
    deriv (fun t ↦ (1 + t) * exp (-t)) t = (-t) * exp (-t) := by
  have hder : HasDerivAt (fun t ↦ (1 + t) * exp (-t)) _ t :=
    ((hasDerivAt_id' _).const_add 1).fun_mul (hasDerivAt_id' _).fun_neg.exp
  rw [hder.deriv]
  ring

/-- For y > 0, the auxiliary function g(y) = π(1 − cos y) + sin y − 2y has the derivative π·sin y + cos y − 2 with respect to the angle y. -/
theorem jump_bound_auxiliary_function_derivative (y : ℝ) (hy : 0 < y) :
    deriv (fun y ↦ π * (1 - cos y) + sin y - 2 * y) y = π * sin y + cos y - 2 := by
  have hder : HasDerivAt (fun y ↦ π * (1 - cos y) + sin y - 2 * y) _ y :=
    ((((hasDerivAt_id' _).cos.const_sub 1).const_mul π).fun_add (hasDerivAt_id' _).sin).fun_sub ((hasDerivAt_id' _).const_mul 2)
  rw [hder.deriv]
  ring

end StepErrorOfATwoPole
